import Mathlib

/-!
# Intrinsic Diffusivities in a Metal Bilayer with a Kirkendall Effect

Two metal films, A and B, interdiffuse along one direction. Molar volumes are equal and constant, and vacancies stay in equilibrium. nb is the local atomic fraction of B, so 1 − nb is that of A. DA and DB are the intrinsic diffusivities of A and B, relative to the lattice, and Dif is the interdiffusion coefficient, which the model takes as constant. The dimensionless number g sets the contrast between the two intrinsic diffusivities, and the dimensionless offset k places the composition at which they are equal at nb = (1 + k)/2. The premises are the model's expressions DA = Dif·(1 − g·(1 − nb)·(2·nb − 1 − k)) and DB = Dif·(1 + g·nb·(2·nb − 1 − k)), with g, k, Dif and nb positive.
-/

open Real

namespace IntrinsicDiffusivitiesInAMetalBilayer

/-- The intrinsic diffusivities of A and B, each weighted by the atomic fraction of the other metal, add up to the interdiffusion coefficient Dif. -/
theorem interdiffusion_coefficient_from_intrinsic_diffusivities (g k Dif nb DA DB : ℝ) (hg : 0 < g) (hk : 0 < k) (hDif : 0 < Dif) (hnb : 0 < nb)
    (eDA : DA = Dif * (1 - g * (1 - nb) * (2 * nb - 1 - k)))
    (eDB : DB = Dif * (1 + g * nb * (2 * nb - 1 - k))) :
    (1 - nb) * DB + nb * DA = Dif := by
  subst eDB eDA
  ring

/-- The intrinsic diffusivity of B minus that of A equals g·Dif·(2·nb − 1 − k), which is linear in the atomic fraction of B. -/
theorem intrinsic_diffusivity_difference_linear_in_composition (g k Dif nb DA DB : ℝ) (hg : 0 < g) (hk : 0 < k) (hDif : 0 < Dif) (hnb : 0 < nb)
    (eDA : DA = Dif * (1 - g * (1 - nb) * (2 * nb - 1 - k)))
    (eDB : DB = Dif * (1 + g * nb * (2 * nb - 1 - k))) :
    DB - DA = g * Dif * (2 * nb - 1 - k) := by
  subst eDB eDA
  ring

end IntrinsicDiffusivitiesInAMetalBilayer
